import Mathlib

/-!
# Silanol insertion at aluminium sites on silica: temperature and counting

An aluminium site on silica inserts silanols one at a time until cross-linking of the surrounding silica closes it for good. Insertion and closure have constant rates at fixed temperature and silanol pressure, and the mean final number of insertions is the insertion rate divided by the closure rate. Both rates follow Arrhenius laws with temperature-independent prefactors. Here y is the absolute temperature, and a and b are the activation energies of insertion and closure, each divided by the Boltzmann constant. The factor exp((b − a)/y) is the mean final number divided by the ratio of the insertion prefactor to the closure prefactor.

For the count at a site that is kept live, g is the insertion rate and t the time since the count started at zero. The probability of exactly n insertions is then the Poisson expression exp(−g t)(g t)ⁿ/n!.
-/

open Real

namespace SilanolInsertionAtAluminiumSitesOn

/-- The derivative of the Arrhenius factor exp((b − a)/y) of the mean insertion number with respect to temperature y is −(b − a)/y² times the factor itself. -/
theorem deriv_arrhenius_factor_of_mean_insertions (a b y : ℝ) (ha : 0 < a) (hb : 0 < b) (hy : 0 < y) :
    deriv (fun y ↦ exp ((b - a) / y)) y = (-(b - a)) / y ^ 2 * exp ((b - a) / y) := by
  have hder : HasDerivAt (fun y ↦ exp ((b - a) / y)) _ y :=
    ((hasDerivAt_const _ (b - a)).fun_div (hasDerivAt_id' _) (by positivity)).exp
  rw [hder.deriv]
  ring

/-- The time derivative of the Poisson probability of exactly three insertions equals g times the difference between the Poisson probabilities of two and of three insertions. -/
theorem poisson_three_insertions_rate_equation (g t : ℝ) (hg : 0 < g) (ht : 0 < t) :
    deriv (fun t ↦ exp ((-g) * t) * (g * t) ^ 3 / 6) t = g * (exp ((-g) * t) * (g * t) ^ 2 / 2 - exp ((-g) * t) * (g * t) ^ 3 / 6) := by
  have hder : HasDerivAt (fun t ↦ exp ((-g) * t) * (g * t) ^ 3 / 6) _ t :=
    (((hasDerivAt_id' _).const_mul (-g)).exp.fun_mul (((hasDerivAt_id' _).const_mul g).fun_pow 3)).div_const 6
  rw [hder.deriv]
  ring

end SilanolInsertionAtAluminiumSitesOn
